import Mathlib

/-!
# Null-point scanning thermal microscopy: reading errors, unequal slopes and point heating

A heated probe with a thermometer is read at two heater levels, in contact with a surface spot (x1, x2) and just off it (y1, y2). The shift is the contact reading minus the off-contact one. The contact reading is taken as linear in the shift, and its value at zero shift as the spot's temperature without the probe. This gives the estimate x1 + (x2 − x1)·(x1 − y1)/(x1 − y1 − (x2 − y2)), in which ws is the weight of x2; ps is minus the slope of contact reading against shift.

If the slope differs between levels, the contact readings are T0 − p1·s1 and T0 − p2·s2, with shifts s1, s2 and true temperature T0.

In a separate model of the sample, power Wp enters a half-space of uniform conductivity ks at one point of its otherwise insulated surface; rho is the distance from that point.
-/

open Real

namespace NullPointScanningThermalMicroscopyReading

/-- The derivative of the estimated surface temperature with respect to the contact reading at level 1 is (1 − ws)·(1 + ps). -/
theorem deriv_estimate_wrt_contact_reading_one (x1 x2 y1 y2 ps ws : ℝ) (hx1 : 0 < x1) (hx2 : 0 < x2) (hy1 : 0 < y1) (hy2 : 0 < y2)
    (hne : x1 - y1 - (x2 - y2) ≠ 0) (eps : ps = (x2 - x1) / (x1 - y1 - (x2 - y2)))
    (ews : ws = (x1 - y1) / (x1 - y1 - (x2 - y2))) :
    deriv (fun x1 ↦ x1 + (x2 - x1) * (x1 - y1) / (x1 - y1 - (x2 - y2))) x1 = (1 - ws) * (1 + ps) := by
  subst ews eps
  have hder : HasDerivAt (fun x1 ↦ x1 + (x2 - x1) * (x1 - y1) / (x1 - y1 - (x2 - y2))) _ x1 :=
    (hasDerivAt_id' _).fun_add ((((hasDerivAt_id' _).const_sub x2).fun_mul ((hasDerivAt_id' _).sub_const y1)).fun_div (((hasDerivAt_id' _).sub_const y1).sub_const (x2 - y2)) hne)
  rw [hder.deriv]
  field_simp
  ring

/-- The derivative of the estimated surface temperature with respect to the off-contact reading at level 1 is −(1 − ws)·ps. -/
theorem deriv_estimate_wrt_off_contact_reading_one (x1 x2 y1 y2 ps ws : ℝ) (hx1 : 0 < x1) (hx2 : 0 < x2) (hy1 : 0 < y1) (hy2 : 0 < y2)
    (hne : x1 - y1 - (x2 - y2) ≠ 0) (eps : ps = (x2 - x1) / (x1 - y1 - (x2 - y2)))
    (ews : ws = (x1 - y1) / (x1 - y1 - (x2 - y2))) :
    deriv (fun y1 ↦ x1 + (x2 - x1) * (x1 - y1) / (x1 - y1 - (x2 - y2))) y1 = (-(1 - ws)) * ps := by
  subst ews eps
  have hder : HasDerivAt (fun y1 ↦ x1 + (x2 - x1) * (x1 - y1) / (x1 - y1 - (x2 - y2))) _ y1 :=
    ((((hasDerivAt_id' _).const_sub x1).const_mul (x2 - x1)).fun_div (((hasDerivAt_id' _).const_sub x1).sub_const (x2 - y2)) hne).const_add x1
  rw [hder.deriv]
  field_simp
  ring

/-- The derivative of the estimated surface temperature with respect to the contact reading at level 2 is ws·(1 + ps). -/
theorem deriv_estimate_wrt_contact_reading_two (x1 x2 y1 y2 ps ws : ℝ) (hx1 : 0 < x1) (hx2 : 0 < x2) (hy1 : 0 < y1) (hy2 : 0 < y2)
    (hne : x1 - y1 - (x2 - y2) ≠ 0) (eps : ps = (x2 - x1) / (x1 - y1 - (x2 - y2)))
    (ews : ws = (x1 - y1) / (x1 - y1 - (x2 - y2))) :
    deriv (fun x2 ↦ x1 + (x2 - x1) * (x1 - y1) / (x1 - y1 - (x2 - y2))) x2 = ws * (1 + ps) := by
  subst ews eps
  have hder : HasDerivAt (fun x2 ↦ x1 + (x2 - x1) * (x1 - y1) / (x1 - y1 - (x2 - y2))) _ x2 :=
    ((((hasDerivAt_id' _).sub_const x1).mul_const (x1 - y1)).fun_div (((hasDerivAt_id' _).sub_const y2).const_sub (x1 - y1)) hne).const_add x1
  rw [hder.deriv]
  field_simp
  ring

/-- The derivative of the estimated surface temperature with respect to the off-contact reading at level 2 is −ws·ps. -/
theorem deriv_estimate_wrt_off_contact_reading_two (x1 x2 y1 y2 ps ws : ℝ) (hx1 : 0 < x1) (hx2 : 0 < x2) (hy1 : 0 < y1) (hy2 : 0 < y2)
    (hne : x1 - y1 - (x2 - y2) ≠ 0) (eps : ps = (x2 - x1) / (x1 - y1 - (x2 - y2)))
    (ews : ws = (x1 - y1) / (x1 - y1 - (x2 - y2))) :
    deriv (fun y2 ↦ x1 + (x2 - x1) * (x1 - y1) / (x1 - y1 - (x2 - y2))) y2 = (-ws) * ps := by
  subst ews eps
  have hder : HasDerivAt (fun y2 ↦ x1 + (x2 - x1) * (x1 - y1) / (x1 - y1 - (x2 - y2))) _ y2 :=
    ((hasDerivAt_const _ ((x2 - x1) * (x1 - y1))).fun_div (((hasDerivAt_id' _).const_sub x2).const_sub (x1 - y1)) hne).const_add x1
  rw [hder.deriv]
  field_simp
  ring

/-- With contact readings T0 − p1·s1 and T0 − p2·s2, the two-level estimate equals the true temperature T0 plus the error (p1 − p2)·s1·s2/(s1 − s2). -/
theorem estimate_with_unequal_slopes (p1 p2 s1 s2 T0 : ℝ) (hp1 : 0 < p1) (hp2 : 0 < p2) (hs1 : 0 < s1) (hs2 : 0 < s2)
    (hT0 : 0 < T0) (hne : s1 - s2 ≠ 0) :
    (s1 * (T0 - p2 * s2) - s2 * (T0 - p1 * s1)) / (s1 - s2) = T0 + (p1 - p2) * s1 * s2 / (s1 - s2) := by
  field_simp
  ring

/-- For the temperature rise Wp/(2π·ks·rho), the heat conducted outward through the hemisphere of radius rho equals the power Wp. -/
theorem hemisphere_heat_flow_of_point_source (rho ks Wp : ℝ) (hrho : 0 < rho) (hks : 0 < ks) (hWp : 0 < Wp) :
    (-2) * π * ks * rho ^ 2 * deriv (fun rho ↦ Wp / (2 * π * ks * rho)) rho = Wp := by
  have hder : HasDerivAt (fun rho ↦ Wp / (2 * π * ks * rho)) _ rho :=
    (hasDerivAt_const _ Wp).fun_div ((hasDerivAt_id' _).const_mul (2 * π * ks)) (by positivity)
  rw [hder.deriv]
  field_simp
  ring

end NullPointScanningThermalMicroscopyReading
